import Mathlib

/-!
# Fano factor of tunnelling through a single trap at large bias

Electrons tunnel from an STM tip to a substrate through one spinless trap level, with bias-independent rates Γ_L (tip) and Γ_R (substrate), Γ = Γ_L + Γ_R and ħΓ ≪ k_BT. The level lies midway between the two chemical potentials, which differ by eV. The long-time Fano factor, the variance of the transferred electron number divided by its mean, is taken as given:

F = (1 + u²)/(1 − u²) − 2p(1 − u)/(1 + u),

where u = exp(−eV/2k_BT) and p = Γ_LΓ_R/Γ². Infinite bias corresponds to u = 0.

In the theorems, r = Γ_L/Γ_R is the ratio of the rates, pr = r/(1 + r)² is p written in terms of r, and Fr = (1 + r²)/(1 + r)² is the large-bias Fano factor (Γ_L² + Γ_R²)/Γ² written in terms of r.
-/

open Real

namespace FanoFactorOfTunnellingThroughA

/-- The expression for the Fano factor, evaluated at u = 0 (infinite bias), equals 1 − 2p. -/
theorem fano_expression_at_infinite_bias (p : ℝ) (hp : 0 < p) (hne : 1 - 0 ^ 2 ≠ 0) :
    (1 + 0 ^ 2) / (1 - 0 ^ 2) - 2 * p * (1 - 0) / (1 + 0) = 1 - 2 * p := by
  ring

/-- For a positive rate ratio r, the large-bias Fano factor (1 + r²)/(1 + r)² equals 1 − 2·pr, where pr = r/(1 + r)². -/
theorem large_bias_fano_eq_one_sub_two_p (r Fr pr : ℝ) (hr : 0 < r) (eFr : Fr = (1 + r ^ 2) / (1 + r) ^ 2)
    (epr : pr = r / (1 + r) ^ 2) :
    Fr = 1 - 2 * pr := by
  subst epr eFr
  field_simp
  ring

/-- The large-bias Fano factor is unchanged when the tip and substrate rates are exchanged, that is, when r is replaced by 1/r. -/
theorem large_bias_fano_invariant_under_rate_exchange (r Fr : ℝ) (hr : 0 < r) (eFr : Fr = (1 + r ^ 2) / (1 + r) ^ 2) :
    (1 + (1 / r) ^ 2) / (1 + 1 / r) ^ 2 = Fr := by
  subst eFr
  field_simp
  ring

end FanoFactorOfTunnellingThroughA
